import Mathlib

/-!
# Self-arrest of a rising copper via bottom

Copper grows on the bottom of a via of depth h, slowed by a suppressor that diffuses steadily (coefficient D, bulk concentration C) through a boundary layer of thickness δ. Via mouths occupy the area fraction φ; only the bottom consumes suppressor. Its fractional coverage x obeys dx/dt = kc(1−x) − bx(1−x), with k the adsorption constant, c the concentration at the bottom and b the maximum burial rate per molecule. The growth speed is proportional to 1−x.

Here f = b/(kC), with 0<f<1 in the model, w = √(1−f), and La = (h+φδ)kG/D is the dimensionless diffusion path, G being the saturation coverage. Flux balance gives c = C/(1+La(1−x)). Growing steady states satisfy g(x) = La, where g(x) = (1/f−x)/(x(1−x)). Growth arrests when La falls to Λ*, the minimum of g, at x = 1/(1+w).
-/

open Real

namespace SelfArrestOfARisingCopper

/-- With c/C = 1/(1+La(1−x)), the fractional drop in suppressor concentration from the bulk to the bottom, 1 − c/C, equals La(1−x)/(1+La(1−x)). -/
theorem fractional_concentration_drop (x La : ℝ) (hx : 0 < x) (hLa : 0 < La) (hne : 1 + La * (1 - x) ≠ 0) :
    1 - 1 / (1 + La * (1 - x)) = La * (1 - x) / (1 + La * (1 - x)) := by
  field_simp
  ring

/-- The adsorption rate minus the burial rate, in units of b and with the concentration at the bottom inserted, equals x(1−x)²/(1+La(1−x)) times g(x) − La. -/
theorem coverage_rate_factorization (x f La : ℝ) (hx : 0 < x) (hf : 0 < f) (hLa : 0 < La) (hne : f * (1 + La * (1 - x)) ≠ 0)
    (hne1 : 1 + La * (1 - x) ≠ 0) (hne2 : x * (1 - x) ≠ 0) :
    (1 - x) / (f * (1 + La * (1 - x))) - x * (1 - x) = x * (1 - x) ^ 2 / (1 + La * (1 - x)) * ((1 / f - x) / (x * (1 - x)) - La) := by
  grind

/-- The steady-state function g(x) splits into the partial fractions (1/x + (1−f)/(1−x))/f. -/
theorem steady_state_function_partial_fractions (x f : ℝ) (hx : 0 < x) (hf : 0 < f) (hne : x * (1 - x) ≠ 0) (hne1 : 1 - x ≠ 0) :
    (1 / f - x) / (x * (1 - x)) = (1 / x + (1 - f) / (1 - x)) / f := by
  field_simp
  ring

/-- At the coverage x = 1/(1+√(1−f)), the steady-state function g takes the value (1+√(1−f))²/f. -/
theorem steady_state_function_at_arrest_coverage (f : ℝ) (hf : 0 < f) (hne : 1 / (1 + √(1 - f)) * (1 - 1 / (1 + √(1 - f))) ≠ 0)
    (hne1 : 1 + √(1 - f) ≠ 0) :
    (1 / f - 1 / (1 + √(1 - f))) / (1 / (1 + √(1 - f)) * (1 - 1 / (1 + √(1 - f)))) = (1 + √(1 - f)) ^ 2 / f := by
  grind

/-- The term 1/(x²(1−x)), which occurs in the integral over coverage for the time to arrest, equals 1/x² + 1/x + 1/(1−x). -/
theorem arrest_time_integrand_partial_fractions (x : ℝ) (hx : 0 < x) (hne : x ^ 2 * (1 - x) ≠ 0) (hne1 : 1 - x ≠ 0) :
    1 / (x ^ 2 * (1 - x)) = 1 / x ^ 2 + 1 / x + 1 / (1 - x) := by
  field_simp
  ring

/-- With f = 1 − w², the arrest threshold Λ* = (1+w)²/f equals (1+w)/(1−w). -/
theorem arrest_threshold_simplified (w : ℝ) (hw : 0 < w) (hne : 1 - w ^ 2 ≠ 0) (hne1 : 1 - w ≠ 0) :
    (1 + w) ^ 2 / (1 - w ^ 2) = (1 + w) / (1 - w) := by
  field_simp
  ring

/-- For Λ* = (1+w)/(1−w), the expression 4Λ*/(1+Λ*)² equals 1 − w², which is the ratio f of the burial rate b to the adsorption rate kC. -/
theorem rate_ratio_from_arrest_threshold (w : ℝ) (hw : 0 < w) (hne : (1 + (1 + w) / (1 - w)) ^ 2 ≠ 0) (hne1 : 1 - w ≠ 0) :
    4 * ((1 + w) / (1 - w)) / (1 + (1 + w) / (1 - w)) ^ 2 = 1 - w ^ 2 := by
  field_simp
  ring

end SelfArrestOfARisingCopper
